import Mathlib

/-!
# High-gain avalanche noise with dead space and one ionising carrier

In a uniform field, electrons ionise and holes do not. An electron starting from rest cannot ionise within the dead space d; beyond it, it ionises with constant probability a per unit length. After an ionisation both electrons start again from rest and have independent histories. One electron enters the layer at rest, and Z electrons leave it. For large thickness w the mean gain ⟨Z⟩ grows as exp(s·w).

The symbol u is the ratio s/a. phu is the mean of exp(−2sξ) over the distance ξ from a start at rest to the next ionisation, written as a function of u. Fu is the high-gain limit of the excess noise factor ⟨Z²⟩/⟨Z⟩², also written as a function of u.
-/

open Real

namespace HighGainAvalancheNoiseWithDead

/-- Inserting phu = (1 + u)²/(4(1 + 2u)) into 2·phu/(1 − 2·phu) gives the high-gain excess noise factor in the form (1 + u)²/(1 + 2u − u²). -/
theorem high_gain_noise_factor_from_path_average (u Fu phu : ℝ) (hu : 0 < u) (hne : 1 + 2 * u - u ^ 2 ≠ 0) (hne1 : 1 - 2 * phu ≠ 0)
    (eFu : Fu = (1 + u) ^ 2 / (1 + 2 * u - u ^ 2))
    (ephu : phu = (1 + u) ^ 2 / (4 * (1 + 2 * u))) :
    2 * phu / (1 - 2 * phu) = Fu := by
  subst ephu eFu
  grind

/-- The high-gain excess noise factor (1 + u)²/(1 + 2u − u²) can be written as one plus the excess 2/(1/u² + 2/u − 1). -/
theorem high_gain_noise_factor_as_one_plus_excess (u Fu : ℝ) (hu : 0 < u) (hne : 1 + 2 * u - u ^ 2 ≠ 0) (hne1 : 1 / u ^ 2 + 2 / u - 1 ≠ 0)
    (eFu : Fu = (1 + u) ^ 2 / (1 + 2 * u - u ^ 2)) :
    Fu = 1 + 2 / (1 / u ^ 2 + 2 / u - 1) := by
  subst eFu
  grind

end HighGainAvalancheNoiseWithDead
